import Mathlib

/-!
# Defect scattering and electron cooling in a Dirac sheet

Electrons in a two-dimensional Dirac sheet scatter from uncorrelated point defects, each acting on one sublattice, within a valley and to lowest order. kf is the Fermi wave number, vf the Dirac velocity and hb the reduced Planck constant. x is the number of these defects per area times the squared strength of their delta potential. The density of states per area and flavour (one spin in one valley) is kf/(2π·hb·vf).

After a heating pulse, the electrons at temperature T lose heat to much colder phonons, whose back-flow is neglected. t is the time and ti the temperature at t = 0. The electronic heat capacity per area is cg·T. The cooling power per area is ca·T³ with the help of defects (cubic law) and ca·T⁴ without defects at low temperature (quartic law), so ca is a different coefficient in each law.
-/

open Real

namespace DefectScatteringAndElectronCoolingIn

/-- With the golden-rule rate (2π/hb)·(density of states)·x/4 for scattering from sublattice defects, the product of Fermi wave number and mean free path is 4·hb²·vf²/x. -/
theorem fermi_wave_number_mul_mean_free_path_eq (x kf hb vf : ℝ) (hx : 0 < x) (hkf : 0 < kf) (hhb : 0 < hb) (hvf : 0 < vf) :
    kf * vf / (2 * π / hb * (kf / (2 * π * hb * vf)) * x / 4) = 4 * hb ^ 2 * vf ^ 2 / x := by
  field_simp

/-- The temperature T(t) = ti/(1 + ca·ti·t/cg) satisfies cg·dT/dt = −ca·T², which is the heat balance of the cubic cooling law divided by T. -/
theorem cubic_cooling_solution_satisfies_heat_balance (ca cg ti t : ℝ) (hca : 0 < ca) (hcg : 0 < cg) (hti : 0 < ti) (ht : 0 < t) :
    cg * deriv (fun t ↦ ti / (1 + ca * ti * t / cg)) t = (-ca) * (ti / (1 + ca * ti * t / cg)) ^ 2 := by
  have hder : HasDerivAt (fun t ↦ ti / (1 + ca * ti * t / cg)) _ t :=
    (hasDerivAt_const _ ti).fun_div ((((hasDerivAt_id' _).const_mul (ca * ti)).div_const cg).const_add 1) (by positivity)
  rw [hder.deriv]
  field_simp
  ring

/-- The temperature T(t) = ti/√(1 + 2·ca·ti²·t/cg) satisfies cg·dT/dt = −ca·T³, which is the heat balance of the quartic cooling law divided by T. -/
theorem quartic_cooling_solution_satisfies_heat_balance (ca cg ti t : ℝ) (hca : 0 < ca) (hcg : 0 < cg) (hti : 0 < ti) (ht : 0 < t) :
    cg * deriv (fun t ↦ ti / √(1 + 2 * ca * ti ^ 2 * t / cg)) t = (-ca) * (ti / √(1 + 2 * ca * ti ^ 2 * t / cg)) ^ 3 := by
  have hder : HasDerivAt (fun t ↦ ti / √(1 + 2 * ca * ti ^ 2 * t / cg)) _ t :=
    (hasDerivAt_const _ ti).fun_div (((((hasDerivAt_id' _).const_mul (2 * ca * ti ^ 2)).div_const cg).const_add 1).sqrt (by positivity)) (by positivity)
  rw [hder.deriv]
  field_simp
  ring

end DefectScatteringAndElectronCoolingIn
